import Mathlib

/-!
# Splitting Dies between Two Retention Bakes

Memory dies are baked until failure, n1 in a cooler oven and n2 in a hotter one. The mean log-lifetime is linear in the inverse thermal energy 1/(kT) (Arrhenius law), which is bu at use temperature, b1 in the cooler bake and b2 in the hotter one, with bu > b1 > b2. Log-lifetimes are independent with common variance s².

The line through the two sample means is extrapolated to bu. The means enter with weights p and −q, where p = 1 + g, q = g and g = (bu − b1)/(b1 − b2) is the extrapolation ratio. The prediction has variance s²(p²/n1 + q²/n2). For N = n1 + n2 dies in total, its least value is s²(1 + 2g)²/N, reached at n1 : n2 = (1 + g) : g with the counts treated as continuous.
-/

open Real

namespace SplittingDiesBetweenTwoRetentionBakes

/-- The variance of the prediction, in units of s², is the sum of a term that depends on the dies only through their total number and a term proportional to the square of p·n2 − q·n1. -/
theorem variance_eq_split_independent_part_add_square (n1 n2 p q : ℝ) (hn1 : 0 < n1) (hn2 : 0 < n2) (hp : 0 < p) (hq : 0 < q) :
    p ^ 2 / n1 + q ^ 2 / n2 = (p + q) ^ 2 / (n1 + n2) + (p * n2 - q * n1) ^ 2 / ((n1 + n2) * n1 * n2) := by
  field_simp
  ring

/-- With equal numbers of dies in the two ovens, the variance in units of s²/N is the optimal value (1 + 2g)² times 1 + 1/(1 + 2g)². -/
theorem equal_split_variance_eq_optimum_mul_factor (g : ℝ) (hg : 0 < g) :
    2 * (1 + g) ^ 2 + 2 * g ^ 2 = (1 + 2 * g) ^ 2 * (1 + 1 / (1 + 2 * g) ^ 2) := by
  field_simp
  ring

/-- With the two optimal die counts interchanged, the variance in units of s²/N is the optimal value (1 + 2g)² times 1 + 1/(g(1 + g)). -/
theorem reversed_split_variance_eq_optimum_mul_factor (g : ℝ) (hg : 0 < g) :
    (1 + 2 * g) * ((1 + g) ^ 2 / g + g ^ 2 / (1 + g)) = (1 + 2 * g) ^ 2 * (1 + 1 / (g * (1 + g))) := by
  field_simp
  ring

/-- The derivative of the extrapolation ratio with respect to the inverse thermal energy b1 of the cooler bake, at fixed bu and b2, is −(bu − b2)/(b1 − b2)². -/
theorem deriv_extrapolation_ratio_cooler_bake (bu b1 b2 : ℝ) (hbu : 0 < bu) (hb1 : 0 < b1) (hb2 : 0 < b2) (hne : b1 - b2 ≠ 0)
    (hne1 : (b1 - b2) ^ 2 ≠ 0) :
    deriv (fun b1 ↦ (bu - b1) / (b1 - b2)) b1 = (-(bu - b2)) / (b1 - b2) ^ 2 := by
  have hder : HasDerivAt (fun b1 ↦ (bu - b1) / (b1 - b2)) _ b1 :=
    ((hasDerivAt_id' _).const_sub bu).fun_div ((hasDerivAt_id' _).sub_const b2) hne
  rw [hder.deriv]
  ring

/-- The derivative of the extrapolation ratio with respect to the inverse thermal energy b2 of the hotter bake, at fixed bu and b1, is (bu − b1)/(b1 − b2)². -/
theorem deriv_extrapolation_ratio_hotter_bake (bu b1 b2 : ℝ) (hbu : 0 < bu) (hb1 : 0 < b1) (hb2 : 0 < b2) (hne : b1 - b2 ≠ 0)
    (hne1 : (b1 - b2) ^ 2 ≠ 0) :
    deriv (fun b2 ↦ (bu - b1) / (b1 - b2)) b2 = (bu - b1) / (b1 - b2) ^ 2 := by
  have hder : HasDerivAt (fun b2 ↦ (bu - b1) / (b1 - b2)) _ b2 :=
    (hasDerivAt_const _ (bu - b1)).fun_div ((hasDerivAt_id' _).const_sub b1) hne
  rw [hder.deriv]
  ring

end SplittingDiesBetweenTwoRetentionBakes
